import Mathlib

/-!
# Uptake of a reactive gas by the wall of a tube

A dilute reactive gas enters a circular tube with a fresh wall, which binds it irreversibly. The gas moves as a plug at constant speed u, without axial diffusion. The uptake law is G ∂th/∂t = k·cc·(1 − th).

Here x is the distance from the inlet, t the time since the gas was switched on, d the inner diameter, k the uptake coefficient and G the number of molecules that unit wall area can bind. The concentration (molecules per volume) is cc, with the constant value c0 at the inlet, and th is the bound fraction of the wall capacity.

The scaled variables are y = cc/c0, w = 1 − th, xi = xx = 4kx/(du) and tau = tt = k·c0·(t − x/u)/G. For fast uptake, a sharp front passes x at the time (x/u)(1 + 4G/(d·c0)).
-/

open Real

namespace UptakeOfAReactiveGasBy

/-- For the explicit profiles y and w, the derivative of the gas fraction y with respect to the scaled distance xi, at fixed tau, is −y·w. -/
theorem gas_fraction_deriv_scaled_distance (xi tau w y : ℝ) (hxi : 0 < xi) (htau : 0 < tau) (hne : exp tau + exp xi - 1 ≠ 0)
    (ew : w = exp xi / (exp tau + exp xi - 1)) (ey : y = exp tau / (exp tau + exp xi - 1)) :
    deriv (fun xi ↦ exp tau / (exp tau + exp xi - 1)) xi = (-y) * w := by
  subst ey ew
  have hder : HasDerivAt (fun xi ↦ exp tau / (exp tau + exp xi - 1)) _ xi :=
    (hasDerivAt_const _ (exp tau)).fun_div (((hasDerivAt_id' _).exp.const_add (exp tau)).sub_const 1) hne
  rw [hder.deriv]
  field_simp
  ring

/-- For the same profiles, the derivative of the free wall fraction w with respect to the scaled time tau, at fixed xi, is −y·w. -/
theorem free_wall_fraction_deriv_scaled_time (xi tau w y : ℝ) (hxi : 0 < xi) (htau : 0 < tau) (hne : exp tau + exp xi - 1 ≠ 0)
    (ew : w = exp xi / (exp tau + exp xi - 1)) (ey : y = exp tau / (exp tau + exp xi - 1)) :
    deriv (fun tau ↦ exp xi / (exp tau + exp xi - 1)) tau = (-y) * w := by
  subst ey ew
  have hder : HasDerivAt (fun tau ↦ exp xi / (exp tau + exp xi - 1)) _ tau :=
    (hasDerivAt_const _ (exp xi)).fun_div (((hasDerivAt_id' _).exp.add_const (exp xi)).sub_const 1) hne
  rw [hder.deriv]
  field_simp
  ring

/-- At the inlet, xi = 0, the formula for the gas fraction y gives 1. -/
theorem gas_fraction_at_inlet_eq_one (tau : ℝ) (htau : 0 < tau) (hne : exp tau + exp 0 - 1 ≠ 0) :
    exp tau / (exp tau + exp 0 - 1) = 1 := by
  norm_num

/-- At the arrival of the gas, tau = 0, the formula for the free wall fraction w gives 1. -/
theorem free_wall_fraction_at_gas_arrival_eq_one (xi : ℝ) (hxi : 0 < xi) (hne : exp 0 + exp xi - 1 ≠ 0) :
    exp xi / (exp 0 + exp xi - 1) = 1 := by
  norm_num

/-- In the original variables, the explicit formulas for the concentration cc and the wall loading th satisfy the uptake law: G times the time derivative of th at fixed x equals k·cc·(1 − th). -/
theorem wall_loading_satisfies_uptake_law (x t u d G k c0 tt xx cc th : ℝ) (hx : 0 < x) (ht : 0 < t) (hu : 0 < u) (hd : 0 < d)
    (hG : 0 < G) (hk : 0 < k) (hc0 : 0 < c0) (hne : exp tt + exp xx - 1 ≠ 0)
    (hne1 : exp (k * c0 * (t - x / u) / G) + exp (4 * k * x / (d * u)) - 1 ≠ 0)
    (ett : tt = k * c0 * (t - x / u) / G) (exx : xx = 4 * k * x / (d * u))
    (ecc : cc = c0 * exp tt / (exp tt + exp xx - 1))
    (eth : th = 1 - exp xx / (exp tt + exp xx - 1)) :
    G * deriv (fun t ↦ 1 - exp (4 * k * x / (d * u)) / (exp (k * c0 * (t - x / u) / G) + exp (4 * k * x / (d * u)) - 1)) t = k * cc * (1 - th) := by
  subst eth ecc exx ett
  have hder : HasDerivAt (fun t ↦ 1 - exp (4 * k * x / (d * u)) / (exp (k * c0 * (t - x / u) / G) + exp (4 * k * x / (d * u)) - 1)) _ t :=
    ((hasDerivAt_const _ (exp (4 * k * x / (d * u)))).fun_div ((((((hasDerivAt_id' _).sub_const (x / u)).const_mul (k * c0)).div_const G).exp.add_const (exp (4 * k * x / (d * u)))).sub_const 1) hne1).const_sub 1
  rw [hder.deriv]
  grind

/-- The scaled time tt minus the scaled distance xx equals k·c0/G times the difference between t and the front time (x/u)(1 + 4G/(d·c0)). -/
theorem scaled_time_sub_scaled_distance_eq (x t u d G k c0 tt xx : ℝ) (hx : 0 < x) (ht : 0 < t) (hu : 0 < u) (hd : 0 < d)
    (hG : 0 < G) (hk : 0 < k) (hc0 : 0 < c0) (ett : tt = k * c0 * (t - x / u) / G)
    (exx : xx = 4 * k * x / (d * u)) :
    tt - xx = k * c0 / G * (t - x / u * (1 + 4 * G / (d * c0))) := by
  subst exx ett
  field_simp
  ring

end UptakeOfAReactiveGasBy
